import Mathlib

/-!
# DRAM bus utilisation and throughput when the bank cycle is the limit

A DRAM rank has bb banks sharing one data bus. Each row activation yields n reads, each occupying the bus for a burst of duration t_B. A bank needs at least t_S + (n−1)t_B between activations, where t_S sums the activation-to-read, read-to-precharge and precharge-to-activation delays. When this cycle limits the schedule, the throughput is n·bb/(t_S + (n−1)t_B) bursts per unit time and the bus utilisation is U = bb·n/(n+d), with overhead ratio d = (t_S−t_B)/t_B. These formulas are premises, and n is treated as continuous. For bb ≥ 2, this U reaches 1 at n* = d/(bb−1).

In the utilisation theorems, dl is the fractional shortfall defined by n = n*(1−dl), and y is d. In the throughput theorem, x is n, y is t_S, and the differentiation variable z is t_B.
-/

open Real

namespace DramBusUtilisationAndThroughputWhen

/-- With n = y(1 − dl)/(bb − 1) reads per activation, a fraction dl below n*, the utilisation loss 1 − bb·n/(n + y) equals (bb − 1)·dl/(bb − dl). -/
theorem utilisation_loss_from_locality_shortfall (y bb dl : ℝ) (hy : 0 < y) (hbb : 0 < bb) (hdl : 0 < dl)
    (hne : y * (1 - dl) / (bb - 1) + y ≠ 0) (hne1 : bb - 1 ≠ 0) (hne2 : bb - dl ≠ 0) :
    1 - bb * (y * (1 - dl) / (bb - 1)) / (y * (1 - dl) / (bb - 1) + y) = (bb - 1) * dl / (bb - dl) := by
  grind

/-- The derivative of the utilisation loss (bb − 1)·dl/(bb − dl) with respect to the shortfall dl, at dl = 0, is 1 − 1/bb. -/
theorem utilisation_loss_slope_at_zero_shortfall (bb : ℝ) (hbb : 0 < bb) (hne : bb - 0 ≠ 0) :
    deriv (fun dl ↦ (bb - 1) * dl / (bb - dl)) 0 = 1 - 1 / bb := by
  have hder : HasDerivAt (fun dl ↦ (bb - 1) * dl / (bb - dl)) _ 0 :=
    ((hasDerivAt_id' _).const_mul (bb - 1)).fun_div ((hasDerivAt_id' _).const_sub bb) (by positivity)
  rw [hder.deriv]
  field_simp
  ring

/-- The derivative of the bank-cycle-limited throughput x·bb/(y + (x − 1)z) with respect to the burst duration z, at z = 0, is −(x·bb/y)·(x − 1)/y. -/
theorem throughput_slope_at_zero_burst_duration (x y bb : ℝ) (hx : 0 < x) (hy : 0 < y) (hbb : 0 < bb) (hne : y + (x - 1) * 0 ≠ 0) :
    deriv (fun z ↦ x * bb / (y + (x - 1) * z)) 0 = (-(x * bb / y)) * (x - 1) / y := by
  have hder : HasDerivAt (fun z ↦ x * bb / (y + (x - 1) * z)) _ 0 :=
    (hasDerivAt_const _ (x * bb)).fun_div (((hasDerivAt_id' _).const_mul (x - 1)).const_add y) (by positivity)
  rw [hder.deriv]
  ring

end DramBusUtilisationAndThroughputWhen
